import Mathlib

/-!
# A charged defect among frozen ions: electronic and static screening

A defect with a Gaussian charge distribution sits in an isotropic, linear dielectric. The electrons give the relative permittivity ea = ε∞ > 0. The ions, held by harmonic springs, have the susceptibility ch = χ > 0. The static permittivity is εs = ea + ch, and κ = 1/ea − 1/εs.

The defect carries the charge q. The displaced ions carry a bound charge b, taken real and with the same Gaussian shape. Up to a common positive factor, each nonzero Fourier component has the energy b²/ch + (q + b)²/ea: a spring term plus a field term.

Ions relaxed around the defect charge qp (q′) carry the bound charge Qb = −ch·qp/εs. In a vertical transition the ions are frozen: b stays at Qb while the defect charge changes from qp to q. The theorems are algebraic identities for these quantities.
-/

open Real

namespace AChargedDefectAmongFrozenIons

/-- The sum of the spring and field terms equals q²/εs plus εs/(χ·ε∞) times the square of b + χq/εs. -/
theorem energy_completed_square_in_bound_charge (q b ea ch : ℝ) (hea : 0 < ea) (hch : 0 < ch) :
    b ^ 2 / ch + (q + b) ^ 2 / ea = q ^ 2 / (ea + ch) + (ea + ch) / (ch * ea) * (b + ch * q / (ea + ch)) ^ 2 := by
  field_simp
  ring

/-- The defect charge q′ plus its relaxed bound charge Qb, divided by ε∞, equals q′ divided by the static permittivity εs. -/
theorem relaxed_ions_give_static_screening (qp ea ch : ℝ) (hea : 0 < ea) (hch : 0 < ch) :
    (qp - ch * qp / (ea + ch)) / ea = qp / (ea + ch) := by
  field_simp
  ring

/-- For a defect of charge q with the bound charge frozen at Qb, the spring and field terms add up to q²/εs + κ(q − q′)². -/
theorem energy_with_frozen_ions (q qp ea ch : ℝ) (hea : 0 < ea) (hch : 0 < ch) :
    ((-ch) * qp / (ea + ch)) ^ 2 / ch + (q + (-ch) * qp / (ea + ch)) ^ 2 / ea = q ^ 2 / (ea + ch) + (1 / ea - 1 / (ea + ch)) * (q - qp) ^ 2 := by
  field_simp
  ring

/-- The bound charge screened by the electrons, Qb/ε∞, equals −κq′. -/
theorem screened_bound_charge_eq_neg_kappa_mul_charge (qp ea ch : ℝ) (hea : 0 < ea) (hch : 0 < ch) :
    (-ch) * qp / (ea + ch) / ea = (-(1 / ea - 1 / (ea + ch))) * qp := by
  field_simp
  ring

/-- For the neutral defect with ions frozen for q′, the field term Qb²/ε∞ is the fraction 1 − ε∞/εs of κq′². -/
theorem field_share_of_frozen_neutral_energy (qp ea ch : ℝ) (hea : 0 < ea) (hch : 0 < ch) :
    (ch * qp / (ea + ch)) ^ 2 / ea = (1 / ea - 1 / (ea + ch)) * qp ^ 2 * (1 - ea / (ea + ch)) := by
  field_simp
  ring

/-- For ions frozen for q′, the spring term Qb²/χ is the fraction ε∞/εs of κq′². -/
theorem spring_share_of_frozen_neutral_energy (qp ea ch : ℝ) (hea : 0 < ea) (hch : 0 < ch) :
    (ch * qp / (ea + ch)) ^ 2 / ch = (1 / ea - 1 / (ea + ch)) * qp ^ 2 * ea / (ea + ch) := by
  field_simp
  ring

/-- When the defect charge goes from q′ to zero with the bound charge frozen at Qb, the field term changes by q′²(1/ε∞ − 2/εs). -/
theorem field_term_change_on_vertical_neutralisation (qp ea ch : ℝ) (hea : 0 < ea) (hch : 0 < ch) :
    ((-ch) * qp / (ea + ch)) ^ 2 / ea - (qp + (-ch) * qp / (ea + ch)) ^ 2 / ea = qp ^ 2 * (1 / ea - 2 / (ea + ch)) := by
  field_simp
  ring

end AChargedDefectAmongFrozenIons
